import Mathlib

/-!
# Fowler–Nordheim tunnelling from SiC into SiO₂: current scale and logarithmic sensitivities

Electrons tunnel from n-type SiC through a triangular barrier into SiO₂. Assume a zero-temperature electron gas, one effective mass, a uniform oxide field, no image potential and WKB transmission through an opaque barrier. Linearising the tunnelling exponent about the Fermi level and assuming a deep Fermi sea gives the Fowler–Nordheim current density, taken here as given:

J = A·Es²·exp(−B/Es), A = qs³/(16π²·hs·ps), B = 4√(2·ms)·ps^(3/2)/(3·qs·hs).

Here qs is the elementary charge, ms the effective mass, hs the reduced Planck constant, Es the oxide field magnitude, and ps the barrier energy from the SiC Fermi level to the oxide conduction band edge at the interface. The coefficient cs stands for 4√(2·ms)/(3·qs·hs), so the tunnelling exponent is u = B/Es = cs·ps^(3/2)/Es. All are positive. In fixed units, ln J equals ln(Es²/ps) − cs·ps^(3/2)/Es plus a constant independent of Es and ps.
-/

open Real

namespace FowlerNordheimTunnellingFromSicInto

/-- The Fowler–Nordheim coefficients satisfy A·B² = 2·qs·ms·ps²/(9π²·hs³). This is the current density scale J₀ in J = J₀·exp(−u)/u². -/
theorem prefactor_times_slope_constant_squared (qs ms hs ps : ℝ) (hqs : 0 < qs) (hms : 0 < ms) (hhs : 0 < hs) (hps : 0 < ps) :
    qs ^ 3 / (16 * π ^ 2 * hs * ps) * (4 * √(2 * ms) * (√ps) ^ 3 / (3 * qs * hs)) ^ 2 = 2 * qs * ms * ps ^ 2 / (9 * π ^ 2 * hs ^ 3) := by
  grind

/-- At fixed barrier, Es times the derivative of ln(Es²/ps) − cs·ps^(3/2)/Es with respect to Es equals cs·ps^(3/2)/Es + 2. For the Fowler–Nordheim law this reads ∂ln J/∂ln Es = u + 2. -/
theorem log_current_sensitivity_to_field (Es ps cs : ℝ) (hEs : 0 < Es) (hps : 0 < ps) (hcs : 0 < cs) :
    Es * deriv (fun Es ↦ log (Es ^ 2 / ps) - cs * (√ps) ^ 3 / Es) Es = cs * (√ps) ^ 3 / Es + 2 := by
  have hder : HasDerivAt (fun Es ↦ log (Es ^ 2 / ps) - cs * (√ps) ^ 3 / Es) _ Es :=
    ((((hasDerivAt_id' _).fun_pow 2).div_const ps).log (by positivity)).fun_sub ((hasDerivAt_const _ (cs * (√ps) ^ 3)).fun_div (hasDerivAt_id' _) (by positivity))
  rw [hder.deriv]
  field_simp
  ring

/-- At fixed field and fixed cs, ps times the derivative of ln(Es²/ps) − cs·ps^(3/2)/Es with respect to ps equals −(1 + 3·cs·ps^(3/2)/(2·Es)). For the Fowler–Nordheim law this reads ∂ln J/∂ln ps = −(1 + 3u/2). -/
theorem log_current_sensitivity_to_barrier (Es ps cs : ℝ) (hEs : 0 < Es) (hps : 0 < ps) (hcs : 0 < cs) :
    ps * deriv (fun ps ↦ log (Es ^ 2 / ps) - cs * (√ps) ^ 3 / Es) ps = -(1 + 3 * cs * (√ps) ^ 3 / (2 * Es)) := by
  have hder : HasDerivAt (fun ps ↦ log (Es ^ 2 / ps) - cs * (√ps) ^ 3 / Es) _ ps :=
    (((hasDerivAt_const _ (Es ^ 2)).fun_div (hasDerivAt_id' _) (by positivity)).log (by positivity)).fun_sub (((((hasDerivAt_id' _).sqrt (by positivity)).fun_pow 3).const_mul cs).div_const Es)
  rw [hder.deriv]
  grind

end FowlerNordheimTunnellingFromSicInto
